import Mathlib

/-!
# Temperature of fastest void growth in a stressed metal line

A metal line bonded to surroundings that contract less is held at a constant temperature t below its stress-free temperature t0. The tensile stress is proportional to t0 − t and not yet relaxed. Voids grow in proportion to the creep rate, a power of the stress times an activated factor, so the voiding rate is R(t) = C (t0 − t)ⁿ exp(−q/t) with constant C > 0. Here n is the stress exponent and q the activation energy divided by the Boltzmann constant, a temperature. A second temperature s serves as reference: ln x ≤ x − 1 bounds ln(R(t)/R(s)) from above by n((t0 − t)/(t0 − s) − 1) − q(1/t − 1/s). The rate peaks at the temperature q/(2n) · (√(1 + 4n t0/q) − 1). In the theorems on the logarithm of n t²/(t0 − t), t is this peak temperature, and the expression equals q.
-/

open Real

namespace TemperatureOfFastestVoidGrowthIn

/-- The upper bound on the logarithm of the rate ratio between the temperatures t and s equals the difference s − t times the bracket n/(t0 − s) − q/(t s). -/
theorem log_rate_ratio_bound_factorization (t s t0 q n : ℝ) (ht : 0 < t) (hs : 0 < s) (ht0 : 0 < t0) (hq : 0 < q) (hn : 0 < n)
    (hne : t0 - s ≠ 0) :
    n * ((t0 - t) / (t0 - s) - 1) - q * (1 / t - 1 / s) = (s - t) * (n / (t0 - s) - q / (t * s)) := by
  field_simp
  ring

/-- The derivative of the peak temperature with respect to the stress-free temperature, at fixed n and q, is 1/√(1 + 4n t0/q). -/
theorem deriv_peak_temperature_wrt_stress_free_temperature (t0 q n : ℝ) (ht0 : 0 < t0) (hq : 0 < q) (hn : 0 < n) :
    deriv (fun t0 ↦ q / (2 * n) * (√(1 + 4 * n * t0 / q) - 1)) t0 = 1 / √(1 + 4 * n * t0 / q) := by
  have hder : HasDerivAt (fun t0 ↦ q / (2 * n) * (√(1 + 4 * n * t0 / q) - 1)) _ t0 :=
    ((((((hasDerivAt_id' _).const_mul (4 * n)).div_const q).const_add 1).sqrt (by positivity)).sub_const 1).const_mul (q / (2 * n))
  rw [hder.deriv]
  field_simp
  ring

/-- With the stress-free temperature and the stress exponent fixed, the logarithm of the activation temperature n t²/(t0 − t) has the derivative 2/t + 1/(t0 − t) with respect to the peak temperature t. -/
theorem deriv_log_activation_temperature_wrt_peak_temperature (t t0 n : ℝ) (ht : 0 < t) (ht0 : 0 < t0) (hn : 0 < n) (hne : t0 - t ≠ 0) :
    deriv (fun t ↦ log (n * t ^ 2 / (t0 - t))) t = 2 / t + 1 / (t0 - t) := by
  have hder : HasDerivAt (fun t ↦ log (n * t ^ 2 / (t0 - t))) _ t :=
    ((((hasDerivAt_id' _).fun_pow 2).const_mul n).fun_div ((hasDerivAt_id' _).const_sub t0) hne).log (by positivity)
  rw [hder.deriv]
  field_simp
  ring

/-- With the peak temperature and the stress exponent fixed, the logarithm of the activation temperature n t²/(t0 − t) has the derivative −1/(t0 − t) with respect to the stress-free temperature t0. -/
theorem deriv_log_activation_temperature_wrt_stress_free_temperature (t t0 n : ℝ) (ht : 0 < t) (ht0 : 0 < t0) (hn : 0 < n) (hne : t0 - t ≠ 0) :
    deriv (fun t0 ↦ log (n * t ^ 2 / (t0 - t))) t0 = (-1) / (t0 - t) := by
  have hder : HasDerivAt (fun t0 ↦ log (n * t ^ 2 / (t0 - t))) _ t0 :=
    ((hasDerivAt_const _ (n * t ^ 2)).fun_div ((hasDerivAt_id' _).sub_const t) hne).log (by positivity)
  rw [hder.deriv]
  field_simp
  ring

end TemperatureOfFastestVoidGrowthIn
